import Mathlib

/-!
# Bending moment and film force in a misfit film on a thin membrane

An elastic film of thickness hf lies coherently on a freely sliding substrate of thickness hs; Ht = hf + hs is the total thickness. Both layers have the same biaxial modulus M, and the film's free lattice parameter exceeds the substrate's by the small fraction fs. The film fraction hf/Ht is called xs in the first theorem and x in the second.

In linear plate theory with zero net in-plane force, a curvature κ (equal in both directions, positive with the film on the convex side) gives the bending moment per unit width M·(κ·Ht³/12 − fs·hf·hs/2). The unsupported membrane has curvature k0 = 6·fs·xs·(1 − xs)/Ht. At this curvature, the compressive force per unit width in the film, which drives misfit dislocations, is N = M·fs·hs·x·(1 − 3x(1 − x)). These expressions for the moment and the force are taken as given.
-/

open Real

namespace BendingMomentAndFilmForceIn

/-- For positive thicknesses and misfit, the curvature k0 = 6·fs·xs·(1 − xs)/Ht satisfies k0·Ht³/12 = fs·hf·hs/2, so the curvature term and the misfit term of the bending moment cancel. -/
theorem bending_moment_terms_balance_at_free_curvature (hf hs fs Ht xs k0 : ℝ) (hhf : 0 < hf) (hhs : 0 < hs) (hfs : 0 < fs) (eHt : Ht = hf + hs)
    (exs : xs = hf / Ht) (ek0 : k0 = 6 * fs * xs * (1 - xs) / Ht) :
    k0 * Ht ^ 3 / 12 = fs * hf * hs / 2 := by
  subst ek0 exs eHt
  field_simp
  ring

/-- For a positive film fraction x, the expression x·(1 − 3x(1 − x)) for the film force in the bent membrane, in units of M·fs·hs, equals (1 + (3x − 1)³)/9. -/
theorem bent_film_force_factor_as_shifted_cube (x : ℝ) (hx : 0 < x) :
    x * (1 - 3 * x * (1 - x)) = (1 + (3 * x - 1) ^ 3) / 9 := by
  ring

end BendingMomentAndFilmForceIn
